import Mathlib

/-!
# Charge-state kinetics of a defect with two charge states

A defect switches between an empty state and a filled state, which has one electron more. Charge changes are independent random events with constant rates: A from empty to filled (electron capture plus hole emission), B from filled to empty (hole capture plus electron emission). fill is the probability of the filled state at time t, for a defect that starts empty.

In equilibrium at temperature T, carriers are non-degenerate and both states have equal statistical weights. With band edges E_c and E_v, charge transition level E_t and Fermi level μ, x1 = (E_c − E_t)/kT, x2 = (E_t − E_v)/kT and m1 = (μ − E_t)/kT, all taken positive. kn and kp are the capture coefficients for electrons and holes, and Cc and Cv are the effective densities of states of the conduction and valence bands.
-/

open Real

namespace ChargeStateKineticsOfADefect

/-- The filled-state probability A/(A + B) · (1 − e^(−(A + B)t)) obeys the rate equation: its time derivative is the gain A(1 − fill) minus the loss B · fill. -/
theorem filled_probability_satisfies_rate_equation (A B t fill : ℝ) (hA : 0 < A) (hB : 0 < B) (ht : 0 < t)
    (efill : fill = A / (A + B) * (1 - exp ((-(A + B)) * t))) :
    deriv (fun t ↦ A / (A + B) * (1 - exp ((-(A + B)) * t))) t = A * (1 - fill) - B * fill := by
  subst efill
  have hder : HasDerivAt (fun t ↦ A / (A + B) * (1 - exp ((-(A + B)) * t))) _ t :=
    (((hasDerivAt_id' _).const_mul (-(A + B))).exp.const_sub 1).const_mul (A / (A + B))
  rw [hder.deriv]
  field_simp
  ring

/-- The derivative of the charge-cycle rate AB/(A + B) with respect to A, at fixed B, is B²/(A + B)². -/
theorem deriv_cycle_rate_wrt_filling_rate (A B : ℝ) (hA : 0 < A) (hB : 0 < B) :
    deriv (fun A ↦ A * B / (A + B)) A = B ^ 2 / (A + B) ^ 2 := by
  have hder : HasDerivAt (fun A ↦ A * B / (A + B)) _ A :=
    ((hasDerivAt_id' _).mul_const B).fun_div ((hasDerivAt_id' _).add_const B) (by positivity)
  rw [hder.deriv]
  ring

/-- With the equilibrium carrier densities and emission rates inserted, the ratio of the filling rate to the sum of the filling and emptying rates is the equilibrium occupation 1/(1 + e^(−m1)). -/
theorem equilibrium_rates_give_equilibrium_occupation (x1 x2 m1 kn kp Cc Cv : ℝ) (hx1 : 0 < x1) (hx2 : 0 < x2) (hm1 : 0 < m1) (hkn : 0 < kn)
    (hkp : 0 < kp) (hCc : 0 < Cc) (hCv : 0 < Cv) :
    (kn * Cc * exp (m1 - x1) + kp * Cv * exp (-x2)) / (kn * Cc * exp (m1 - x1) + kp * Cv * exp (-x2) + kp * Cv * exp ((-x2) - m1) + kn * Cc * exp (-x1)) = 1 / (1 + exp (-m1)) := by
  simp only [Real.exp_add, Real.exp_sub, Real.exp_neg]
  field_simp
  ring

end ChargeStateKineticsOfADefect
